import Mathlib

/-!
# Failure probability of a triple-redundant chain with voting stages

Three copies of a signal-processing chain process the same data. The chain is cut into m equal stages, each opening with three majority voters, one in front of each copy of that stage's logic. x is the probability that one whole, undivided copy of the chain fails during the mission, and y is the probability that one voter fails; m is treated as a positive real number. Faults are independent, a faulty block delivers wrong data, and a stage fails when two or more of its three output lines are wrong. The chain's inputs are correct, and a fault-free receiver takes the majority of its outputs. For small x and y, each lane of a stage fails with probability x/m + y to lowest order, and the whole chain with probability 3m(x/m + y)².
-/

open Real

namespace FailureProbabilityOfATripleRedundant

/-- The lowest-order failure probability of the chain with m stages equals 12xy, which does not depend on m, plus the term 3(x − my)²/m. -/
theorem chain_failure_probability_eq_constant_add_square_term (x y m : ℝ) (hx : 0 < x) (hy : 0 < y) (hm : 0 < m) :
    3 * m * (x / m + y) ^ 2 = 12 * x * y + 3 * (x - m * y) ^ 2 / m := by
  field_simp
  ring

/-- Going from m to m + 1 stages changes the lowest-order failure probability of the chain by 3y² − 3x²/(m(m + 1)). -/
theorem chain_failure_probability_change_on_adding_stage (x y m : ℝ) (hx : 0 < x) (hy : 0 < y) (hm : 0 < m) :
    3 * (m + 1) * (x / (m + 1) + y) ^ 2 - 3 * m * (x / m + y) ^ 2 = 3 * y ^ 2 - 3 * x ^ 2 / (m * (m + 1)) := by
  field_simp
  ring

end FailureProbabilityOfATripleRedundant
